import Mathlib

/-!
# Plasma sheath and ionised flux fraction of tantalum at a wafer

A plasma holding Ta atoms, Ta⁺ ions and process gas ions faces a wafer. All ions are singly charged and fall from rest in the bulk without collisions through a quasi-neutral presheath and a thin planar sheath. The electrons follow Boltzmann's law. The neutrals arrive from the bulk isotropically, without drift or collisions.

Potential drops are in units of kTₑ/q, with Tₑ the electron temperature and q the elementary charge. In the sheath theorems, s is the drop from the bulk to the sheath edge and y the further drop inside the sheath. In the flux tube theorem, y is the drop from the bulk.

al is the ionised fraction of the metal density in the bulk. rr is 4·e^(−1/2)·u_B/v̄, with u_B = √(kTₑ/M), M the mass of a Ta atom and v̄ the mean speed of the neutrals. The ionised fraction of the metal flux is al·rr/(1 − al + al·rr).
-/

open Real

namespace PlasmaSheathAndIonisedFluxFraction

/-- In the sheath, the derivative of 2s(√(1 + y/s) − 1) + e^(−y) − 1 with respect to y is the ion density minus the electron density, both in units of their common value at the sheath edge. -/
theorem deriv_sheath_first_integral_eq_charge_density (y s : ℝ) (hy : 0 < y) (hs : 0 < s) :
    deriv (fun y ↦ 2 * s * (√(1 + y / s) - 1) + exp (-y) - 1) y = 1 / √(1 + y / s) - exp (-y) := by
  have hder : HasDerivAt (fun y ↦ 2 * s * (√(1 + y / s) - 1) + exp (-y) - 1) _ y :=
    (((((((hasDerivAt_id' _).div_const s).const_add 1).sqrt (by positivity)).sub_const 1).const_mul (2 * s)).fun_add (hasDerivAt_id' _).fun_neg.exp).sub_const 1
  rw [hder.deriv]
  field_simp
  ring

/-- At the sheath edge, the derivative of the ion density minus the electron density with respect to the further drop y is 1 − 1/(2s), with densities in units of their common edge value. -/
theorem deriv_charge_density_at_sheath_edge (s : ℝ) (hs : 0 < s) (hne : √(1 + 0 / s) ≠ 0) :
    deriv (fun y ↦ 1 / √(1 + y / s) - exp (-y)) 0 = 1 - 1 / (2 * s) := by
  have hder : HasDerivAt (fun y ↦ 1 / √(1 + y / s) - exp (-y)) _ 0 :=
    ((hasDerivAt_const _ 1).fun_div ((((hasDerivAt_id' _).div_const s).const_add 1).sqrt (by positivity)) (by positivity)).fun_sub (hasDerivAt_id' _).fun_neg.exp
  rw [hder.deriv]
  simp
  ring

/-- For a flux tube whose cross-section is proportional to 1/(√(2y)·e^(−y)), the relative change of the cross-section per unit of potential drop y is −(1 − 2y)/(2y). -/
theorem relative_change_of_flux_tube_cross_section (y : ℝ) (hy : 0 < y) :
    deriv (fun y ↦ 1 / (√(2 * y) * exp (-y))) y * √(2 * y) * exp (-y) = (-(1 - 2 * y)) / (2 * y) := by
  have hder : HasDerivAt (fun y ↦ 1 / (√(2 * y) * exp (-y))) _ y :=
    (hasDerivAt_const _ 1).fun_div ((((hasDerivAt_id' _).const_mul 2).sqrt (by positivity)).fun_mul (hasDerivAt_id' _).fun_neg.exp) (by positivity)
  rw [hder.deriv]
  field_simp
  rw [Real.sq_sqrt (by positivity)]
  ring

/-- The derivative of the ionised flux fraction with respect to the ionised density fraction al, at fixed rr, is rr/(1 − al + al·rr)². -/
theorem deriv_flux_fraction_wrt_density_fraction (al rr : ℝ) (hal : 0 < al) (hrr : 0 < rr) (hne : 1 - al + al * rr ≠ 0)
    (hne1 : (1 - al + al * rr) ^ 2 ≠ 0) :
    deriv (fun al ↦ al * rr / (1 - al + al * rr)) al = rr / (1 - al + al * rr) ^ 2 := by
  have hder : HasDerivAt (fun al ↦ al * rr / (1 - al + al * rr)) _ al :=
    ((hasDerivAt_id' _).mul_const rr).fun_div (((hasDerivAt_id' _).const_sub 1).fun_add ((hasDerivAt_id' _).mul_const rr)) hne
  rw [hder.deriv]
  ring

/-- When the ionised density fraction is 1/(1 + √rr), the ionised flux fraction minus the density fraction is (√rr − 1)/(√rr + 1). -/
theorem flux_fraction_sub_density_fraction_at_inv_one_add_sqrt (rr : ℝ) (hrr : 0 < rr) (hne : 1 - 1 / (1 + √rr) + 1 / (1 + √rr) * rr ≠ 0) :
    1 / (1 + √rr) * rr / (1 - 1 / (1 + √rr) + 1 / (1 + √rr) * rr) - 1 / (1 + √rr) = (√rr - 1) / (√rr + 1) := by
  grind

end PlasmaSheathAndIonisedFluxFraction
